import Mathlib

/-!
# Gap and free energy of a two-kink ring polymer on displaced parabolas

Two coupled diabatic states depend on one classical coordinate x: V₀ = Kx²/2 (reactant) and V₁ = K(x−d)²/2−ep (product). K is the force constant, d the displacement, and ep the energy by which the product minimum lies below the reactant minimum. The gap is u = V₁−V₀, the reorganisation energy is lm = Kd²/2, and bt is the inverse temperature 1/(k_BT). In thermal equilibrium in state 0, u is Gaussian with mean lm−ep and variance v = 2·lm/bt.

A ring polymer with two kinks (changes of state) has all beads at x and, unless stated otherwise, a share s of them in state 1. Its free energy, measured from state 0 without the kink factors, is F(s) = lm·s·(1−s)−s·ep. Its mean gap is m(s) = lm−ep−2·lm·s. The parameters K, d, ep, bt, lm and s are positive.
-/

open Real

namespace GapAndFreeEnergyOfA

/-- The gap V₁ − V₀ between the displaced parabolas equals the reorganisation energy K·d²/2 minus ep minus K·d·x. -/
theorem gap_linear_in_coordinate (K d ep x : ℝ) (hK : 0 < K) (hd : 0 < d) (hep : 0 < ep) :
    K * (x - d) ^ 2 / 2 - ep - K * x ^ 2 / 2 = K * d ^ 2 / 2 - ep - K * d * x := by
  ring

/-- The exponent of the Gaussian gap distribution in state 0, minus s·bt·u, equals −bt·F(s) plus the exponent of a Gaussian in u with mean m(s) and the same variance v. -/
theorem weighted_gap_exponent_complete_square (bt lm ep s u : ℝ) (hbt : 0 < bt) (hlm : 0 < lm) (hep : 0 < ep) (hs : 0 < s) :
    (-(u - (lm - ep)) ^ 2) / (4 * lm / bt) - s * bt * u = (-bt) * (lm * s * (1 - s) - s * ep) - (u - (lm - ep - 2 * lm * s)) ^ 2 / (4 * lm / bt) := by
  field_simp
  ring

/-- At fixed share s, the derivative of the Boltzmann factor exp(−bt·F(s)) with respect to ep is bt·s times that factor. -/
theorem ring_boltzmann_factor_deriv_driving_energy (bt lm ep s : ℝ) (hbt : 0 < bt) (hlm : 0 < lm) (hep : 0 < ep) (hs : 0 < s) :
    deriv (fun ep ↦ exp ((-bt) * (lm * s * (1 - s) - s * ep))) ep = bt * s * exp ((-bt) * (lm * s * (1 - s) - s * ep)) := by
  have hder : HasDerivAt (fun ep ↦ exp ((-bt) * (lm * s * (1 - s) - s * ep))) _ ep :=
    ((((hasDerivAt_id' _).const_mul s).const_sub (lm * s * (1 - s))).const_mul (-bt)).exp
  rw [hder.deriv]
  ring

/-- Here s denotes the share of the ring in state 0. In terms of this share, the free energy F(1−s) equals −ep + (lm+ep)·s − lm·s². -/
theorem free_energy_in_reactant_share (lm ep s : ℝ) (hlm : 0 < lm) (hep : 0 < ep) (hs : 0 < s) :
    lm * (1 - s) * s - (1 - s) * ep = (-ep) + (lm + ep) * s - lm * s ^ 2 := by
  ring

/-- The derivative of the free energy F with respect to the share s is the mean gap m(s) = lm − ep − 2·lm·s. -/
theorem free_energy_deriv_share_eq_mean_gap (lm ep s : ℝ) (hlm : 0 < lm) (hep : 0 < ep) (hs : 0 < s) :
    deriv (fun s ↦ lm * s * (1 - s) - s * ep) s = lm - ep - 2 * lm * s := by
  have hder : HasDerivAt (fun s ↦ lm * s * (1 - s) - s * ep) _ s :=
    (((hasDerivAt_id' _).const_mul lm).fun_mul ((hasDerivAt_id' _).const_sub 1)).fun_sub ((hasDerivAt_id' _).mul_const ep)
  rw [hder.deriv]
  ring

/-- The quadratic F, evaluated at its stationary point (lm−ep)/(2·lm), equals (lm−ep)²/(4·lm). -/
theorem free_energy_at_stationary_point (lm ep : ℝ) (hlm : 0 < lm) (hep : 0 < ep) :
    lm * ((lm - ep) / (2 * lm)) * (1 - (lm - ep) / (2 * lm)) - (lm - ep) / (2 * lm) * ep = (lm - ep) ^ 2 / (4 * lm) := by
  field_simp
  ring

/-- The free energy in thermal units, bt·F(s), equals (m(0)² − m(s)²)/(2v). -/
theorem free_energy_from_squared_mean_gaps (bt lm ep s : ℝ) (hbt : 0 < bt) (hlm : 0 < lm) (hep : 0 < ep) (hs : 0 < s) :
    bt * (lm * s * (1 - s) - s * ep) = ((lm - ep) ^ 2 - (lm - ep - 2 * lm * s) ^ 2) / (2 * (2 * lm / bt)) := by
  field_simp
  ring

/-- The height (lm−ep)²/(4·lm) of the crossing of the parabolas above the reactant minimum, plus the drop ep to the product minimum, equals (lm+ep)²/(4·lm). -/
theorem crossing_height_above_product_minimum (lm ep : ℝ) (hlm : 0 < lm) (hep : 0 < ep) :
    (lm - ep) ^ 2 / (4 * lm) + ep = (lm + ep) ^ 2 / (4 * lm) := by
  field_simp
  ring

end GapAndFreeEnergyOfA
